import Mathlib

/-!
# Electron–phonon mass enhancement: energy denominators and a density-of-states peak

Electrons in a metal couple to phonons, which changes their effective mass. The mass enhancement is minus the derivative of the real part of the electron self-energy with respect to the electron energy, taken at the Fermi level. The self-energy is taken at zero temperature and to second order in the coupling; its terms appear here without their factor, the squared coupling. All energies are measured from the Fermi level. E1 is the electron energy at which the self-energy is evaluated, and w is the phonon energy ħω. An empty intermediate state lies at energy e above the Fermi level, a filled one at depth p below it. The last theorem concerns a density of states with a Lorentzian peak centred on the Fermi level: u is the distance in energy from the Fermi level, G is the half-width of the peak at half maximum, and G²/(u² + G²) is the density of states divided by its value at the Fermi level.
-/

open Real

namespace ElectronPhononMassEnhancementEnergyDenominators

/-- For an empty intermediate state at energy e above the Fermi level, minus the derivative of the self-energy term 1/(E1 − e − w) with respect to the electron energy E1, taken at the Fermi level, is 1/(e + w)². -/
theorem neg_deriv_empty_state_term (e w : ℝ) (he : 0 < e) (hw : 0 < w) (hne : 0 - e - w ≠ 0) :
    -deriv (fun E1 ↦ 1 / (E1 - e - w)) 0 = 1 / (e + w) ^ 2 := by
  have hder : HasDerivAt (fun E1 ↦ 1 / (E1 - e - w)) _ 0 :=
    (hasDerivAt_const _ 1).fun_div (((hasDerivAt_id' _).sub_const e).sub_const w) (by positivity)
  rw [hder.deriv]
  ring

/-- For a filled intermediate state at depth p below the Fermi level, minus the derivative of the self-energy term 1/(E1 + p + w) with respect to the electron energy E1, taken at the Fermi level, is 1/(p + w)². -/
theorem neg_deriv_filled_state_term (w p : ℝ) (hw : 0 < w) (hp : 0 < p) (hne : 0 + p + w ≠ 0) :
    -deriv (fun E1 ↦ 1 / (E1 + p + w)) 0 = 1 / (p + w) ^ 2 := by
  have hder : HasDerivAt (fun E1 ↦ 1 / (E1 + p + w)) _ 0 :=
    (hasDerivAt_const _ 1).fun_div (((hasDerivAt_id' _).add_const p).add_const w) (by positivity)
  rw [hder.deriv]
  ring

/-- For the Lorentzian peak, the relative drop of the density of states from its Fermi-level value, divided by the squared energy u², equals 1/(u² + G²). -/
theorem lorentzian_dos_deficit_div_energy_sq (u G : ℝ) (hu : 0 < u) (hG : 0 < G) :
    (1 - G ^ 2 / (u ^ 2 + G ^ 2)) / u ^ 2 = 1 / (u ^ 2 + G ^ 2) := by
  field_simp
  ring

end ElectronPhononMassEnhancementEnergyDenominators
